import Mathlib

/-!
# MOSFET with series resistance and velocity saturation

An n-channel MOSFET has constant source and drain series resistances rs and rd, and its body is tied to the external source. The derivatives of the drain current with respect to the internal gate-source, body-source and drain-source voltages are sm, sb and sd. At the terminals, sm and sd appear divided by Ds.

In the channel, electrons move at speed μE/(1 + E/E_c) below the field E_c and at μE_c/2 above it. uu is the internal gate-source voltage minus the threshold voltage, aa is E_c times the channel length, and vss is the internal drain-source voltage at which the drain-end field reaches E_c. Scaled currents are divided by width × gate capacitance per area × μE_c/2.

The threshold voltage contains gg·√(ph + sv), with body-effect coefficient gg, band bending ph at threshold for zero body bias, and internal source-to-body voltage sv.
-/

open Real

namespace MosfetWithSeriesResistanceAndVelocity

/-- The reciprocal of Ds equals one minus (1 + sb/sm)·rs times the extrinsic transconductance sm/Ds, minus (rs + rd) times the extrinsic output conductance sd/Ds. -/
theorem inverse_feedback_factor_from_extrinsic_conductances (sm sb sd rs rd Ds : ℝ) (hsm : 0 < sm) (hsb : 0 < sb) (hsd : 0 < sd) (hrs : 0 < rs)
    (hrd : 0 < rd) (eDs : Ds = 1 + (sm + sb) * rs + sd * (rs + rd)) :
    1 - (1 + sb / sm) * (sm / Ds) * rs - sd / Ds * (rs + rd) = 1 / Ds := by
  subst eDs
  field_simp
  ring

/-- At the drain-source voltage vss = uu·aa/(uu + aa), the scaled current from integration along the channel equals the scaled current uu − vss carried at saturated speed at the drain end. -/
theorem channel_current_eq_drain_end_current_at_saturation (uu aa vss : ℝ) (huu : 0 < uu) (haa : 0 < aa) (evss : vss = uu * aa / (uu + aa)) :
    (2 * uu * vss - vss ^ 2) / (aa + vss) = uu - vss := by
  subst evss
  field_simp
  ring

/-- The scaled current uu − vss at the onset of saturation equals uu²/(uu + aa). -/
theorem scaled_saturation_current_eq (uu aa vss : ℝ) (huu : 0 < uu) (haa : 0 < aa) (evss : vss = uu * aa / (uu + aa)) :
    uu - vss = uu ^ 2 / (uu + aa) := by
  subst evss
  field_simp
  ring

/-- The derivative of the scaled saturation current uu²/(uu + aa) with respect to the overdrive voltage uu is uu·(uu + 2·aa)/(uu + aa)². -/
theorem deriv_scaled_saturation_current_wrt_overdrive (uu aa : ℝ) (huu : 0 < uu) (haa : 0 < aa) :
    deriv (fun uu ↦ uu ^ 2 / (uu + aa)) uu = uu * (uu + 2 * aa) / (uu + aa) ^ 2 := by
  have hder : HasDerivAt (fun uu ↦ uu ^ 2 / (uu + aa)) _ uu :=
    ((hasDerivAt_id' _).fun_pow 2).fun_div ((hasDerivAt_id' _).add_const aa) (by positivity)
  rw [hder.deriv]
  ring

/-- The derivative of the threshold-voltage term gg·√(ph + sv) with respect to the source-to-body voltage sv is gg/(2·√(ph + sv)). -/
theorem deriv_threshold_term_wrt_source_body_voltage (gg ph sv : ℝ) (hgg : 0 < gg) (hph : 0 < ph) (hsv : 0 < sv) :
    deriv (fun sv ↦ gg * √(ph + sv)) sv = gg / (2 * √(ph + sv)) := by
  have hder : HasDerivAt (fun sv ↦ gg * √(ph + sv)) _ sv :=
    (((hasDerivAt_id' _).const_add ph).sqrt (by positivity)).const_mul gg
  rw [hder.deriv]
  ring

/-- The expression (uu + 2·aa)/(uu·(uu + aa)), which is the derivative of uu²/(uu + aa) with respect to uu divided by uu²/(uu + aa) itself, equals 2/uu − 1/(uu + aa). -/
theorem relative_overdrive_slope_partial_fractions (uu aa : ℝ) (huu : 0 < uu) (haa : 0 < aa) :
    (uu + 2 * aa) / (uu * (uu + aa)) = 2 / uu - 1 / (uu + aa) := by
  field_simp
  ring

end MosfetWithSeriesResistanceAndVelocity
